import Mathlib

/-!
# Bit rate and receiver tolerance of unrepeated RC wiring

A bundle of equal, straight metal lines carries bits without repeaters. Each line has resistance and capacitance but no inductance, leakage or coupling to the others. An ideal source drives the near end, and the open far end is sampled at the end of each bit interval. The highest bit rate of one line is the rate constant divided by the product of its total resistance and total capacitance. The bundle then has the total bit rate kk·ar/(rr·cc·len1²), where kk is the rate constant, ar the total conductor cross-section, rr the resistivity, cc the capacitance per length of one line, len1 the line length and s a scale factor.

The receiver tolerance is the largest accepted deviation of a sample, as a fraction of the source voltage. In the leading term of its series it is (4/π)·exp(−π²/(4z)), where z is again the rate constant.
-/

open Real

namespace BitRateAndReceiverToleranceOf

/-- If the line length is scaled by s and the total conductor cross-section by s², the expression for the total bit rate keeps its value at fixed rate constant, resistivity and capacitance per length. -/
theorem total_bit_rate_invariant_under_uniform_scaling (kk ar rr cc len1 s : ℝ) (hkk : 0 < kk) (har : 0 < ar) (hrr : 0 < rr) (hcc : 0 < cc)
    (hlen1 : 0 < len1) (hs : 0 < s) :
    kk * (s ^ 2 * ar) / (rr * cc * (s * len1) ^ 2) = kk * ar / (rr * cc * len1 ^ 2) := by
  field_simp

/-- The rate constant z times the derivative with respect to z of the logarithm of the leading-term tolerance equals π²/(4z). This is the factor that converts a small fractional change of the rate constant into the fractional change of this tolerance, to first order. -/
theorem log_sensitivity_of_leading_tolerance_to_rate_constant (z : ℝ) (hz : 0 < z) :
    z * deriv (fun z ↦ log (4 / π * exp ((-π ^ 2) / (4 * z)))) z = π ^ 2 / (4 * z) := by
  have hder : HasDerivAt (fun z ↦ log (4 / π * exp ((-π ^ 2) / (4 * z)))) _ z :=
    (((hasDerivAt_const _ (-π ^ 2)).fun_div ((hasDerivAt_id' _).const_mul 4) (by positivity)).exp.const_mul (4 / π)).log (by positivity)
  rw [hder.deriv]
  field_simp
  ring

end BitRateAndReceiverToleranceOf
